import Mathlib

/-!
# Spin-pairing energy of an electron shell

N electrons occupy n = 2l+1 orbitals sharing one radial function, without configuration mixing or spin–orbit coupling. The theorems are algebraic steps around the spin-pairing formula: states of spin S have mean energy E_av + D[⟨S(S+1)⟩−S(S+1)], where E_av and ⟨S(S+1)⟩ = (3/4)N(2n−N)/(2n−1) are shell averages. D is half the difference between a pair's mean singlet and triplet energies.

G0, G2, G4 are the Slater integrals F⁰, F², F⁴. X = ΣwₖFᵏ over k=2,4,…,2l, with wₖ = ½∫₋₁¹Pₗ²Pₖdx (Legendre polynomials). Bd, Cd are the Racah parameters B, C.

In a model of the transition 4fᴺ→4fᴺ⁻¹5d (n=7), total spin is conserved and the f shell has its highest spin before and after. Ds is the f-shell D in both configurations; Js is J in the exchange term −2J S_f·s_d coupling the remaining f electrons' spin to the d electron's.
-/

open Real

namespace SpinPairingEnergyOfAnElectron

/-- The difference N(N+2)/4 − ⟨S(S+1)⟩ equals (n+1)/(2n−1) times the number of electron pairs, N(N−1)/2. -/
theorem pairing_bracket_shell_average (n N : ℝ) (hn : 0 < n) (hN : 0 < N) (hne : 2 * n - 1 ≠ 0) :
    N * (N + 2) / 4 - 3 / 4 * N * (2 * n - N) / (2 * n - 1) = (n + 1) / (2 * n - 1) * N * (N - 1) / 2 := by
  field_simp
  ring

/-- With the direct trace T = n²F⁰ and the exchange trace T′ = nF⁰ + n²X, half the difference between the singlet mean (T+T′)/(n(n+1)) and the triplet mean (T−T′)/(n(n−1)) is n²X/(n²−1), independent of F⁰. -/
theorem pairing_parameter_from_coulomb_traces (n X G0 : ℝ) (hn : 0 < n) (hX : 0 < X) (hG0 : 0 < G0) (hne : n * (n - 1) ≠ 0)
    (hne1 : n ^ 2 - 1 ≠ 0) :
    ((n ^ 2 * G0 + n * G0 + n ^ 2 * X) / (n * (n + 1)) - (n ^ 2 * G0 - n * G0 - n ^ 2 * X) / (n * (n - 1))) / 2 = n ^ 2 * X / (n ^ 2 - 1) := by
  grind

/-- The triplet mean F⁰ − nX/(n−1) plus (n+1)/(2n−1) times D = n²X/(n²−1), which is the shell-averaged interaction energy per pair, equals F⁰ − nX/(2n−1). -/
theorem average_interaction_energy_per_pair (n X G0 : ℝ) (hn : 0 < n) (hX : 0 < X) (hG0 : 0 < G0) (hne : n - 1 ≠ 0)
    (hne1 : n ^ 2 - 1 ≠ 0) (hne2 : 2 * n - 1 ≠ 0) :
    G0 - n * X / (n - 1) + (n + 1) / (2 * n - 1) * n ^ 2 * X / (n ^ 2 - 1) = G0 - n * X / (2 * n - 1) := by
  grind

/-- For d electrons, with B = F²/49 − 5F⁴/441 and C = 35F⁴/441, the combination 5B/2 + C equals (5/98)(F² + F⁴). -/
theorem d_shell_racah_combination_in_slater_integrals (G2 G4 : ℝ) (hG2 : 0 < G2) (hG4 : 0 < G4) :
    5 / 2 * (G2 / 49 - 5 * G4 / 441) + 35 * G4 / 441 = 5 / 98 * (G2 + G4) := by
  ring

/-- The mean of the energies −6B+3C, −11B+3C, 9B+3C and 5B+5C with weights 14, 9, 7 and 10, minus 7/10 of the energy −15B, equals 3D. Here D = (7/6)(5B/2 + C) is the spin-pairing parameter of a d shell. -/
theorem d_shell_weighted_energy_gap_eq_three_pairing_parameters (Bd Cd : ℝ) (hBd : 0 < Bd) (hCd : 0 < Cd) :
    (14 * ((-6) * Bd + 3 * Cd) + 9 * ((-11) * Bd + 3 * Cd) + 7 * (9 * Bd + 3 * Cd) + 10 * (5 * Bd + 5 * Cd)) / 40 - 7 * ((-15) * Bd) / 10 = 3 * (7 / 6) * (5 * Bd / 2 + Cd) := by
  ring

/-- For N = n and S = n/2, the shell average ⟨L(L+1)⟩ = l(l+1)n²/(2n−1) equals (l+½)[S(S+1) − ⟨S(S+1)⟩], where l(l+1) = (n²−1)/4 and l+½ = n/2. -/
theorem half_filled_highest_spin_orbital_terms_cancel (n : ℝ) (hn : 0 < n) (hne : 2 * n - 1 ≠ 0) :
    (n ^ 2 - 1) / 4 * n ^ 2 / (2 * n - 1) = n / 2 * (n / 2 * (n / 2 + 1) - 3 / 4 * n ^ 2 / (2 * n - 1)) := by
  grind

/-- For S = n − N/2, the highest spin of a more than half-filled shell, ⟨S(S+1)⟩ − S(S+1) equals (n+1)[N − n − N(N−1)/(2(2n−1))]. This is the displacement of the mean energy at that spin from E_av, in units of D. -/
theorem highest_spin_displacement_above_half_filling (n N : ℝ) (hn : 0 < n) (hN : 0 < N) (hne : 2 * n - 1 ≠ 0) (hne1 : 2 * (2 * n - 1) ≠ 0) :
    3 / 4 * N * (2 * n - N) / (2 * n - 1) - (n - N / 2) * (n - N / 2 + 1) = (n + 1) * (N - n - N * (N - 1) / (2 * (2 * n - 1))) := by
  field_simp
  ring

/-- With S = N/2 and S_f = (N−1)/2, the spins for N ≤ 7, the change in spin-pairing energy and the f–d exchange energy together contribute (N−1)(8D/13 − J/2) to the 4fᴺ→4fᴺ⁻¹5d transition energy. -/
theorem fd_transition_shift_up_to_half_filling (N Ds Js : ℝ) (hN : 0 < N) (hDs : 0 < Ds) (hJs : 0 < Js) :
    Ds * (3 / 4 * (N - 1) * (15 - N) / 13 - (N - 1) * (N + 1) / 4 - 3 / 4 * N * (14 - N) / 13 + N * (N + 2) / 4) - Js * (N * (N + 2) / 4 - (N - 1) * (N + 1) / 4 - 3 / 4) = (N - 1) * (8 * Ds / 13 - Js / 2) := by
  ring

/-- With S = (14−N)/2 and S_f = (15−N)/2, the spins for N ≥ 8, the change in spin-pairing energy and the f–d exchange energy together contribute (N−1)(8D/13 − J/2) − 8(D−J) to the 4fᴺ→4fᴺ⁻¹5d transition energy. -/
theorem fd_transition_shift_above_half_filling (N Ds Js : ℝ) (hN : 0 < N) (hDs : 0 < Ds) (hJs : 0 < Js) :
    Ds * (3 / 4 * (N - 1) * (15 - N) / 13 - (15 - N) * (17 - N) / 4 - 3 / 4 * N * (14 - N) / 13 + (14 - N) * (16 - N) / 4) - Js * ((14 - N) * (16 - N) / 4 - (15 - N) * (17 - N) / 4 - 3 / 4) = (N - 1) * (8 * Ds / 13 - Js / 2) - 8 * (Ds - Js) := by
  ring

end SpinPairingEnergyOfAnElectron
